import Mathlib

/-!
# Cavity cooling of an atom: linewidth, cooperativity and scattering rate from temperatures and damping

A linearly polarisable atom (mass ms) in a cavity along z is lit by two y-polarised beams along ±x, red-detuned by dd = ω_cavity−ω_laser. Premises: rare independent scatterings, small Doppler shifts, uniformly distributed position. Rate, damping and temperature formulas are assumed.

Frequencies are angular; temperatures mean k_B·T. hb: ħ; ep: ε₀; cl: light speed; om, kk: laser frequency, wave number; mu: induced dipole amplitude; kp: full cavity linewidth; Cs: cooperativity per running wave; Gfree, Gs: free-space scattering rate per beam; ured, xs: 2·dd/kp; gams: velocity damping rate; qv: Doppler shift q·v in a cavity-scattering channel, q = kk(±x̂±ẑ); xi: mean square free-space kick along one axis, in units (hb·kk)² (7/5 for x, 2/5 for z); heat: recoil growth rate of that axis's ⟨p²⟩; Ths, Txs, Tzs: steady temperatures along that axis, x, z; Tos: temperature extrapolated to xi = 0; bs: (2/5)/(2·Cs).
-/

open Real

namespace CavityCoolingOfAnAtomLinewidth

/-- The Larmor power of the induced dipole, divided by the photon energy, equals mu²k³/(12π·ε₀·ħ) with k = om/cl. -/
theorem free_space_rate_from_larmor_power (mu om hb ep cl Gfree : ℝ) (hmu : 0 < mu) (hom : 0 < om) (hhb : 0 < hb) (hep : 0 < ep)
    (hcl : 0 < cl) (eGfree : Gfree = mu ^ 2 * om ^ 4 / (12 * π * ep * cl ^ 3) / (hb * om)) :
    Gfree = mu ^ 2 * (om / cl) ^ 3 / (12 * π * ep * hb) := by
  subst eGfree
  field_simp

/-- The recoil heating from the four cavity channels at zero velocity and from free-space scattering of both beams, divided by 2·ms·gams, equals the temperature ħ·kp·(1 + ured²)/(8·ured) · [1 + xi·(1 + ured²)/(2·Cs)]. -/
theorem heating_over_damping_eq_temperature (kp hb kk Cs Gs ms dd xi ured Ths gams heat : ℝ) (hkp : 0 < kp) (hhb : 0 < hb)
    (hkk : 0 < kk) (hCs : 0 < Cs) (hGs : 0 < Gs) (hms : 0 < ms) (hdd : 0 < dd) (hxi : 0 < xi)
    (hne : 1 + 4 * ((-dd) - kk * 0 - kk * 0) ^ 2 / kp ^ 2 ≠ 0)
    (hne1 : 1 + 4 * ((-dd) - kk * 0 + kk * 0) ^ 2 / kp ^ 2 ≠ 0)
    (hne2 : 1 + 4 * ((-dd) + kk * 0 - kk * 0) ^ 2 / kp ^ 2 ≠ 0)
    (hne3 : 1 + 4 * ((-dd) + kk * 0 + kk * 0) ^ 2 / kp ^ 2 ≠ 0) (eured : ured = 2 * dd / kp)
    (eThs : Ths = hb * kp * (1 + ured ^ 2) / (8 * ured) * (1 + xi * (1 + ured ^ 2) / (2 * Cs)))
    (egams : gams = 16 * hb * kk ^ 2 * Cs * Gs * ured / (ms * kp * (1 + ured ^ 2) ^ 2))
    (eheat : heat = (hb * kk) ^ 2 * (Cs * Gs / (1 + 4 * ((-dd) - kk * 0 - kk * 0) ^ 2 / kp ^ 2) + Cs * Gs / (1 + 4 * ((-dd) - kk * 0 + kk * 0) ^ 2 / kp ^ 2) + Cs * Gs / (1 + 4 * ((-dd) + kk * 0 - kk * 0) ^ 2 / kp ^ 2) + Cs * Gs / (1 + 4 * ((-dd) + kk * 0 + kk * 0) ^ 2 / kp ^ 2) + 2 * Gs * xi)) :
    heat / (2 * ms * gams) = Ths := by
  subst eheat egams eThs eured
  field_simp
  ring

/-- The cavity part of the temperature, ħ·kp·(1 + ured²)/(8·ured), equals ħ·(kp² + 4·dd²)/(16·dd). -/
theorem cavity_temperature_in_terms_of_detuning (kp hb dd ured : ℝ) (hkp : 0 < kp) (hhb : 0 < hb) (hdd : 0 < dd)
    (eured : ured = 2 * dd / kp) :
    hb * kp * (1 + ured ^ 2) / (8 * ured) = hb * (kp ^ 2 + 4 * dd ^ 2) / (16 * dd) := by
  subst eured
  field_simp
  ring

/-- The logarithm of the ratio of the Lorentzian scattering rate in channel q to that in channel −q has, at qv = 0, the derivative −16·dd/(kp² + 4·dd²) with respect to the Doppler shift qv. -/
theorem slope_of_log_ratio_of_opposite_channel_rates (kp dd : ℝ) (hkp : 0 < kp) (hdd : 0 < dd) (hne : 1 + 4 * ((-dd) - 0) ^ 2 / kp ^ 2 ≠ 0) :
    deriv (fun qv ↦ log ((1 + 4 * ((-dd) + qv) ^ 2 / kp ^ 2) / (1 + 4 * ((-dd) - qv) ^ 2 / kp ^ 2))) 0 = (-16) * dd / (kp ^ 2 + 4 * dd ^ 2) := by
  have hder : HasDerivAt (fun qv ↦ log ((1 + 4 * ((-dd) + qv) ^ 2 / kp ^ 2) / (1 + 4 * ((-dd) - qv) ^ 2 / kp ^ 2))) _ 0 :=
    (((((((hasDerivAt_id' _).const_add (-dd)).fun_pow 2).const_mul 4).div_const (kp ^ 2)).const_add 1).fun_div ((((((hasDerivAt_id' _).const_sub (-dd)).fun_pow 2).const_mul 4).div_const (kp ^ 2)).const_add 1) (by positivity)).log (by positivity)
  rw [hder.deriv]
  field_simp
  ring

/-- At the red detuning dd = kp/2, the steady temperature along an axis equals (ħ·kp/4)·(1 + xi/Cs). -/
theorem temperature_at_half_linewidth_detuning (kp hb Cs xi : ℝ) (hkp : 0 < kp) (hhb : 0 < hb) (hCs : 0 < Cs) (hxi : 0 < xi) :
    hb * kp * (1 + (2 * (kp / 2) / kp) ^ 2) / (8 * (2 * (kp / 2) / kp)) * (1 + xi * (1 + (2 * (kp / 2) / kp) ^ 2) / (2 * Cs)) = hb * kp / 4 * (1 + xi / Cs) := by
  field_simp
  ring

/-- With Tos = (7·Tzs − 2·Txs)/5 formed from the two steady temperatures at one detuning, 16·dd·Tos/ħ − 4·dd² equals the square of the cavity linewidth. -/
theorem linewidth_squared_from_two_temperatures (kp hb Cs dd Txs Tzs Tos : ℝ) (hkp : 0 < kp) (hhb : 0 < hb) (hCs : 0 < Cs) (hdd : 0 < dd)
    (eTxs : Txs = hb * kp * (1 + (2 * dd / kp) ^ 2) / (8 * (2 * dd / kp)) * (1 + 7 / 5 * (1 + (2 * dd / kp) ^ 2) / (2 * Cs)))
    (eTzs : Tzs = hb * kp * (1 + (2 * dd / kp) ^ 2) / (8 * (2 * dd / kp)) * (1 + 2 / 5 * (1 + (2 * dd / kp) ^ 2) / (2 * Cs)))
    (eTos : Tos = (7 * Tzs - 2 * Txs) / 5) :
    16 * dd * Tos / hb - 4 * dd ^ 2 = kp ^ 2 := by
  subst eTos eTzs eTxs
  field_simp
  ring

/-- With Tos = (7·Tzs − 2·Txs)/5 and the two steady temperatures unequal, (1 + ured²)·Tos/(2·(Txs − Tzs)) equals the cooperativity. -/
theorem cooperativity_from_two_temperatures (kp hb Cs dd Txs Tzs Tos ured : ℝ) (hkp : 0 < kp) (hhb : 0 < hb) (hCs : 0 < Cs)
    (hdd : 0 < dd) (hne : 2 * (Txs - Tzs) ≠ 0)
    (eTxs : Txs = hb * kp * (1 + (2 * dd / kp) ^ 2) / (8 * (2 * dd / kp)) * (1 + 7 / 5 * (1 + (2 * dd / kp) ^ 2) / (2 * Cs)))
    (eTzs : Tzs = hb * kp * (1 + (2 * dd / kp) ^ 2) / (8 * (2 * dd / kp)) * (1 + 2 / 5 * (1 + (2 * dd / kp) ^ 2) / (2 * Cs)))
    (eTos : Tos = (7 * Tzs - 2 * Txs) / 5) (eured : ured = 2 * dd / kp) :
    (1 + ured ^ 2) * Tos / (2 * (Txs - Tzs)) = Cs := by
  subst eured eTos eTzs eTxs
  grind

/-- The product of the mass, the damping rate and the temperature difference Txs − Tzs, divided by the squared photon momentum, equals the free-space scattering rate per beam. -/
theorem scattering_rate_from_damping_and_temperature_difference (kp hb kk Cs Gs ms dd Txs Tzs ured gams : ℝ) (hkp : 0 < kp) (hhb : 0 < hb) (hkk : 0 < kk)
    (hCs : 0 < Cs) (hGs : 0 < Gs) (hms : 0 < ms) (hdd : 0 < dd)
    (eTxs : Txs = hb * kp * (1 + (2 * dd / kp) ^ 2) / (8 * (2 * dd / kp)) * (1 + 7 / 5 * (1 + (2 * dd / kp) ^ 2) / (2 * Cs)))
    (eTzs : Tzs = hb * kp * (1 + (2 * dd / kp) ^ 2) / (8 * (2 * dd / kp)) * (1 + 2 / 5 * (1 + (2 * dd / kp) ^ 2) / (2 * Cs)))
    (eured : ured = 2 * dd / kp)
    (egams : gams = 16 * hb * kk ^ 2 * Cs * Gs * ured / (ms * kp * (1 + ured ^ 2) ^ 2)) :
    ms * gams * (Txs - Tzs) / (hb * kk) ^ 2 = Gs := by
  subst egams eured eTzs eTxs
  field_simp
  ring

/-- The temperature along z in units of ħ·kp/8, written as a function of the reduced detuning xs, expands to (1 + bs)/xs + (1 + 2·bs)·xs + bs·xs³. -/
theorem axial_temperature_in_powers_of_reduced_detuning (xs bs : ℝ) (hxs : 0 < xs) (hbs : 0 < bs) :
    (1 + xs ^ 2) / xs * (1 + bs * (1 + xs ^ 2)) = (1 + bs) / xs + (1 + 2 * bs) * xs + bs * xs ^ 3 := by
  field_simp
  ring

/-- At xs = 1, that is dd = kp/2, the temperature along z in units of ħ·kp/8 has the derivative 4·bs with respect to the reduced detuning xs. -/
theorem axial_temperature_slope_at_half_linewidth (bs : ℝ) (hbs : 0 < bs) :
    deriv (fun xs ↦ (1 + bs) / xs + (1 + 2 * bs) * xs + bs * xs ^ 3) 1 = 4 * bs := by
  have hder : HasDerivAt (fun xs ↦ (1 + bs) / xs + (1 + 2 * bs) * xs + bs * xs ^ 3) _ 1 :=
    (((hasDerivAt_const _ (1 + bs)).fun_div (hasDerivAt_id' _) (by positivity)).fun_add ((hasDerivAt_id' _).const_mul (1 + 2 * bs))).fun_add (((hasDerivAt_id' _).fun_pow 3).const_mul bs)
  rw [hder.deriv]
  ring

end CavityCoolingOfAnAtomLinewidth
